import Mathlib

/-!
# Energy partitioning in the impulsive model of triatomic photodissociation

A resting molecule ABC photodissociates into A and BC. Classically, a repulsive impulse p along A–B releases the available energy. The B–C bond transmits no impulse (soft model) or keeps its length (rigid model).

The atomic masses are mA, mB, mC, with total Mt; mBC = mB+mC, gm = mC/mBC, kap = mA·mC/(mB·Mt). The reduced masses of A–B, B–C, A–BC are muAB, muBC, muT. Along one axis, s is BC's momentum and y is muBC times B's velocity relative to C. In the soft model, Esoft is the kinetic energy just after the impulse and Etr the fragments' translational energy. The bond angle is th.

For a force pulse and harmonic bond, linearised motion gives the rotational energy fraction kap·sin²th/(1+kap·sin²th+kap·S·cos²th), where S is the squared modulus of the pulse's Fourier transform at the bond frequency, divided by p².
-/

open Real

namespace EnergyPartitioningInTheImpulsiveModel

/-- For momentum components −s, (1 − gm)·s + y and gm·s − y of A, B and C along one axis, the kinetic energy of the three atoms is the translational term s²/(2·muT) plus the internal term y²/(2·muBC), with no cross term. -/
theorem kinetic_energy_separates_into_translation_and_internal_motion (mA mB mC s y mBC gm muBC Mt muT : ℝ) (hmA : 0 < mA) (hmB : 0 < mB) (hmC : 0 < mC)
    (emBC : mBC = mB + mC) (egm : gm = mC / mBC) (emuBC : muBC = mB * mC / mBC)
    (eMt : Mt = mA + mB + mC) (emuT : muT = mA * mBC / Mt) :
    s ^ 2 / (2 * mA) + ((1 - gm) * s + y) ^ 2 / (2 * mB) + (gm * s - y) ^ 2 / (2 * mC) = s ^ 2 / (2 * muT) + y ^ 2 / (2 * muBC) := by
  subst emuT eMt emuBC egm emBC
  field_simp
  ring

/-- In the soft model, where A and B receive opposite momenta of magnitude p and C stays at rest, the translational fraction Etr/Esoft equals muAB/muT. -/
theorem soft_translational_fraction_eq_reduced_mass_ratio (mA mB mC p Esoft mBC Etr muAB Mt muT : ℝ) (hmA : 0 < mA) (hmB : 0 < mB) (hmC : 0 < mC)
    (hp : 0 < p) (eEsoft : Esoft = p ^ 2 / (2 * mA) + p ^ 2 / (2 * mB))
    (emBC : mBC = mB + mC) (eEtr : Etr = p ^ 2 / (2 * mA) + p ^ 2 / (2 * mBC))
    (emuAB : muAB = mA * mB / (mA + mB)) (eMt : Mt = mA + mB + mC)
    (emuT : muT = mA * mBC / Mt) :
    Etr / Esoft = muAB / muT := by
  subst emuT eMt emuAB eEtr emBC eEsoft
  field_simp
  ring

/-- The translational fraction of the soft model equals mB·Mt/((mA + mB)(mB + mC)), which depends on the masses alone. -/
theorem soft_translational_fraction_in_atomic_masses (mA mB mC p Esoft mBC Etr Mt : ℝ) (hmA : 0 < mA) (hmB : 0 < mB) (hmC : 0 < mC)
    (hp : 0 < p) (eEsoft : Esoft = p ^ 2 / (2 * mA) + p ^ 2 / (2 * mB))
    (emBC : mBC = mB + mC) (eEtr : Etr = p ^ 2 / (2 * mA) + p ^ 2 / (2 * mBC))
    (eMt : Mt = mA + mB + mC) :
    Etr / Esoft = mB * Mt / ((mA + mB) * (mB + mC)) := by
  subst eMt eEtr emBC eEsoft
  field_simp
  ring

/-- The combination gm²·muT/muBC equals the mass parameter kap = mA·mC/(mB·Mt). -/
theorem mass_parameter_from_reduced_masses (mA mB mC mBC gm Mt kap muBC muT : ℝ) (hmA : 0 < mA) (hmB : 0 < mB) (hmC : 0 < mC)
    (emBC : mBC = mB + mC) (egm : gm = mC / mBC) (eMt : Mt = mA + mB + mC)
    (ekap : kap = mA * mC / (mB * Mt)) (emuBC : muBC = mB * mC / mBC)
    (emuT : muT = mA * mBC / Mt) :
    gm ^ 2 * muT / muBC = kap := by
  subst emuT emuBC ekap eMt egm emBC
  field_simp

/-- The sum mB·Mt + mA·mC equals the product of the masses of the pairs AB and BC. -/
theorem mass_sum_factors_into_pair_masses (mA mB mC Mt : ℝ) (hmA : 0 < mA) (hmB : 0 < mB) (hmC : 0 < mC) (eMt : Mt = mA + mB + mC) :
    mB * Mt + mA * mC = (mA + mB) * (mB + mC) := by
  subst eMt
  ring

/-- One plus the mass parameter kap equals muT/muAB, the ratio of the reduced mass of the two fragments to that of the atoms A and B. -/
theorem one_add_mass_parameter_eq_reduced_mass_ratio (mA mB mC Mt kap muAB mBC muT : ℝ) (hmA : 0 < mA) (hmB : 0 < mB) (hmC : 0 < mC)
    (eMt : Mt = mA + mB + mC) (ekap : kap = mA * mC / (mB * Mt))
    (emuAB : muAB = mA * mB / (mA + mB)) (emBC : mBC = mB + mC) (emuT : muT = mA * mBC / Mt) :
    1 + kap = muT / muAB := by
  subst emuT emBC emuAB ekap eMt
  field_simp
  ring

/-- With S set to 0 and kap written out in the masses, the expression for the rotational fraction after a force pulse equals the rigid-model expression mA·mC·sin²th/(mB·Mt + mA·mC·sin²th). -/
theorem pulse_rotational_fraction_reduces_to_rigid_model (mA mB mC th Mt : ℝ) (hmA : 0 < mA) (hmB : 0 < mB) (hmC : 0 < mC) (hth : 0 < th)
    (hne : 1 + mA * mC / (mB * (mA + mB + mC)) * (sin th) ^ 2 + mA * mC / (mB * (mA + mB + mC)) * 0 * (cos th) ^ 2 ≠ 0)
    (hne1 : mB * Mt + mA * mC * (sin th) ^ 2 ≠ 0) (eMt : Mt = mA + mB + mC) :
    mA * mC / (mB * (mA + mB + mC)) * (sin th) ^ 2 / (1 + mA * mC / (mB * (mA + mB + mC)) * (sin th) ^ 2 + mA * mC / (mB * (mA + mB + mC)) * 0 * (cos th) ^ 2) = mA * mC * (sin th) ^ 2 / (mB * Mt + mA * mC * (sin th) ^ 2) := by
  subst eMt
  field_simp
  ring

end EnergyPartitioningInTheImpulsiveModel
